import Mathlib

/-!
# Surface field and image-force lowering at a Schottky contact with a thin, heavily doped layer

An ideal metal touches an n-type semiconductor of permittivity ee; qq is the elementary charge (SI units). The ionised donor density is n1 in a fully depleted surface layer of thickness aa, and n2 from there to the depletion edge at depth w, where the field vanishes. Poisson's equation gives the surface field magnitude fs as qq/ee times the depleted donors per area. At depth x inside the layer, the potential relative to the metal is V = fs·x − qq·n1·x²/(2·ee). An electron's image energy is −qq·Ai/x, with Ai = qq/(16π·ee). Its potential energy therefore lies qq·h below the barrier top without image force, where h = V + Ai/x; the minimum of h is the barrier lowering in volts. The scaled depth is u = x/x₀, with x₀ = √(Ai/fs). Both theorems are algebraic identities for positive values of the symbols.
-/

open Real

namespace SurfaceFieldAndImageForceLowering

/-- The surface field, qq/ee times the depleted donors per area in layer and substrate, equals the layer's field qq·n1·aa/ee times 1 + η, where η = n2·(w − aa)/(n1·aa) is the ratio of substrate charge to layer charge. -/
theorem surface_field_eq_layer_field_mul_one_add_charge_ratio (w aa n1 n2 ee qq : ℝ) (hw : 0 < w) (haa : 0 < aa) (hn1 : 0 < n1) (hn2 : 0 < n2)
    (hee : 0 < ee) (hqq : 0 < qq) :
    qq / ee * (n1 * (aa - 0) + n2 * (w - aa)) = qq * n1 * aa / ee * (1 + n2 * (w - aa) / (n1 * aa)) := by
  field_simp
  ring

/-- At depth x = u·x₀, with x₀ = √(Ai/fs), the sum h = fs·x − qq·n1·x²/(2·ee) + Ai/x of the potential in the layer and the image term equals fs·x₀·(u + 1/u − δ·u²/2), where δ = qq·n1·x₀/(ee·fs). -/
theorem layer_potential_plus_image_term_in_scaled_depth (n1 ee qq fs Ai u : ℝ) (hn1 : 0 < n1) (hee : 0 < ee) (hqq : 0 < qq) (hfs : 0 < fs)
    (hAi : 0 < Ai) (hu : 0 < u) :
    fs * (u * √(Ai / fs)) - qq * n1 * (u * √(Ai / fs)) ^ 2 / (2 * ee) + Ai / (u * √(Ai / fs)) = fs * √(Ai / fs) * (u + 1 / u - qq * n1 * √(Ai / fs) / (ee * fs) * u ^ 2 / 2) := by
  grind

end SurfaceFieldAndImageForceLowering
